import Mathlib

/-!
# The intermediate mixed state of a superconducting ellipsoid

An isotropic superconducting ellipsoid is in equilibrium, without pinning, surface barrier or domain-wall energy, in a uniform applied field Has along a principal axis with demagnetising factor Ns. In a long cylinder the material's induction jumps from 0 to Bs at the lower critical field Hs. In the ellipsoid's intermediate mixed state, between the applied fields H₋ = (1−Ns)·Hs and H₊ = H₋+Ns·Bs/mu, flux-free domains coexist with vortex-lattice domains of induction Bs and volume fraction f. There the internal field H equals Hs and the mean induction B equals f·Bs.

With vacuum permeability mu and magnetisation M = B/mu−H, the demagnetisation relation H = Has−Ns·M gives Has = (1−Ns)·H+Ns·B/mu. Hv is the internal field as the variable of differentiation, chis is the susceptibility dM/dH just above H₊, Hcs is the thermodynamic critical field and Hus the upper critical field.
-/

open Real

namespace TheIntermediateMixedStateOfA

/-- The lattice fraction f = mu·(Has − H₋)/(Ns·Bs) satisfies the demagnetisation relation (1 − Ns)·Hs + Ns·f·Bs/mu = Has. -/
theorem lattice_fraction_satisfies_demagnetisation_relation (Ns mu Hs Has Bs : ℝ) (hNs : 0 < Ns) (hmu : 0 < mu) (hHs : 0 < Hs) (hHas : 0 < Has)
    (hBs : 0 < Bs) :
    (1 - Ns) * Hs + Ns * (mu * (Has - (1 - Ns) * Hs) / (Ns * Bs)) * Bs / mu = Has := by
  field_simp
  ring

/-- At the applied field Has = H₊, the lattice fraction mu·(Has − H₋)/(Ns·Bs) equals 1. -/
theorem lattice_fraction_eq_one_at_upper_boundary (Ns mu Hs Bs : ℝ) (hNs : 0 < Ns) (hmu : 0 < mu) (hHs : 0 < Hs) (hBs : 0 < Bs) :
    mu * ((1 - Ns) * Hs + Ns * Bs / mu - (1 - Ns) * Hs) / (Ns * Bs) = 1 := by
  field_simp
  ring

/-- The lattice fraction f = mu·(Has − H₋)/(Ns·Bs) obeys the lever rule f·(H₊ − Has) = (1 − f)·(Has − H₋). -/
theorem lattice_fraction_obeys_lever_rule (Ns mu Hs Has Bs : ℝ) (hNs : 0 < Ns) (hmu : 0 < mu) (hHs : 0 < Hs) (hHas : 0 < Has)
    (hBs : 0 < Bs) :
    mu * (Has - (1 - Ns) * Hs) / (Ns * Bs) * ((1 - Ns) * Hs + Ns * Bs / mu - Has) = (1 - mu * (Has - (1 - Ns) * Hs) / (Ns * Bs)) * (Has - (1 - Ns) * Hs) := by
  field_simp
  ring

/-- With the internal field H = Has/(1 − Ns) of the Meissner state, the magnetisation (Has − H)/Ns equals −Has/(1 − Ns). -/
theorem magnetisation_in_meissner_state (Ns Has : ℝ) (hNs : 0 < Ns) (hHas : 0 < Has) (hne : 1 - Ns ≠ 0) :
    (Has - Has / (1 - Ns)) / Ns = (-Has) / (1 - Ns) := by
  field_simp
  ring

/-- With the lattice fraction f = mu·(Has − H₋)/(Ns·Bs), the magnetisation f·Bs/mu − Hs equals (Has − Hs)/Ns. -/
theorem magnetisation_in_intermediate_mixed_state (Ns mu Hs Has Bs : ℝ) (hNs : 0 < Ns) (hmu : 0 < mu) (hHs : 0 < Hs) (hHas : 0 < Has)
    (hBs : 0 < Bs) :
    mu * (Has - (1 - Ns) * Hs) / (Ns * Bs) * Bs / mu - Hs = (Has - Hs) / Ns := by
  field_simp
  ring

/-- For a linear magnetisation chis·Hv with chis > 0 and the applied field Hv + Ns·chis·Hv, the slope of magnetisation against applied field, taken as the ratio of their derivatives with respect to Hv, is 1/Ns − 1/(Ns·(1 + Ns·chis)). -/
theorem magnetisation_slope_for_linear_response (Ns chis Hv : ℝ) (hNs : 0 < Ns) (hchis : 0 < chis) (hHv : 0 < Hv)
    (hne : deriv (fun Hv ↦ Hv + Ns * chis * Hv) Hv ≠ 0) :
    deriv (fun Hv ↦ chis * Hv) Hv / deriv (fun Hv ↦ Hv + Ns * chis * Hv) Hv = 1 / Ns - 1 / (Ns * (1 + Ns * chis)) := by
  have hder1 : HasDerivAt (fun Hv ↦ chis * Hv) _ Hv :=
    (hasDerivAt_id' _).const_mul chis
  have hder2 : HasDerivAt (fun Hv ↦ Hv + Ns * chis * Hv) _ Hv :=
    (hasDerivAt_id' _).fun_add ((hasDerivAt_id' _).const_mul (Ns * chis))
  rw [hder1.deriv, hder2.deriv]
  field_simp
  ring

/-- In a model where the free energy density is Hs·Bs at induction Bs and its slope runs linearly from Hs there to Hus at induction mu·Hus, its value at mu·Hus is Hs·Bs + (Hs + Hus)·(mu·Hus − Bs)/2. For Hs = (mu·Hcs² + Bs·Hus)/(Bs + mu·Hus), this expression equals the normal-state value mu·(Hcs² + Hus²)/2. -/
theorem model_lower_critical_field_matches_normal_state_free_energy (mu Bs Hcs Hus : ℝ) (hmu : 0 < mu) (hBs : 0 < Bs) (hHcs : 0 < Hcs) (hHus : 0 < Hus) :
    (mu * Hcs ^ 2 + Bs * Hus) / (Bs + mu * Hus) * Bs + ((mu * Hcs ^ 2 + Bs * Hus) / (Bs + mu * Hus) + Hus) * (mu * Hus - Bs) / 2 = mu * (Hcs ^ 2 + Hus ^ 2) / 2 := by
  field_simp
  ring

end TheIntermediateMixedStateOfA
